import Mathlib

/-!
# Resolvent of an adatom at the end of a semi-infinite chain

An electron occupies an adatom orbital of energy ε, coupled by hopping V > 0 to the end of a semi-infinite chain of orthonormal orbitals with hopping w > 0. Energies are measured from the band centre. At energy z, the end-site resolvent g of the bare chain obeys g = 1/(z − w²g). The adatom has self-energy Σ = V²g and resolvent G = 1/(z − ε − Σ). These relations are taken as premises.

In the theorems, L is the parameter in the substitution z = w(L + 1/L), taken here to be real and positive; xs = ε/w is the reduced adatom energy, and us = V²/w² is the squared coupling ratio. Thus L + 1/L is z/w, and with g = L/w the product us·L is Σ/w. The theorems are algebraic identities for the dimensionless resolvents wg and wG.
-/

open Real

namespace ResolventOfAnAdatomAtThe

/-- For real L > 0 and z = w(L + 1/L), the value wg = L satisfies the bare chain's equation wg = 1/(z/w − wg), whose denominator is assumed nonzero. -/
theorem substitution_solves_chain_end_resolvent_equation (L : ℝ) (hL : 0 < L) (hne : L + 1 / L - L ≠ 0) :
    1 / (L + 1 / L - L) = L := by
  field_simp
  ring

/-- For L > 0 and us > 0, the adatom resolvent wG = 1/(L + 1/L − xs − us·L) equals L divided by the quadratic 1 − xs·L + (1 − us)L², provided both denominators are nonzero. -/
theorem adatom_resolvent_eq_parameter_over_quadratic (L xs us : ℝ) (hL : 0 < L) (hus : 0 < us) (hne : L + 1 / L - xs - us * L ≠ 0)
    (hne1 : 1 - xs * L + (1 - us) * L ^ 2 ≠ 0) :
    1 / (L + 1 / L - xs - us * L) = L / (1 - xs * L + (1 - us) * L ^ 2) := by
  field_simp
  ring

end ResolventOfAnAdatomAtThe
